import Mathlib

/-!
# Logistic discharge of a capacitor through a Toepler spark

A capacitor of capacitance Cc, charged to voltage Vv, discharges through a spark gap of length dd. After a charge q has passed, the capacitor voltage is Vv − q/Cc and the spark resistance is kk·dd/q (Toepler's law, with Toepler constant kk). A small seed charge starts the discharge. The loop has no inductance or leakage, and no series resistance unless stated.

The discharged fraction is x = q/(Cc·Vv), and y = 1 − 2x. The time constant is tt = kk·dd/Vv; t is time, t0 the time of the current peak, and z = (t − t0)/tt. Kirchhoff's voltage law gives the logistic equation dx/dt = x(1 − x)/tt, and the current is Cc·Vv·dx/dt. Where a constant series resistance Rs is added, rho = Rs·Cc/tt is its dimensionless measure.
-/

open Real

namespace LogisticDischargeOfACapacitorThrough

/-- With charge q = x·Cc·Vv passed, the capacitor voltage times the spark conductance q/(kk·dd) equals Cc·Vv·x(1 − x) divided by the time constant kk·dd/Vv. -/
theorem spark_current_in_logistic_form (x Cc Vv kk dd : ℝ) (hx : 0 < x) (hCc : 0 < Cc) (hVv : 0 < Vv) (hkk : 0 < kk)
    (hdd : 0 < dd) :
    (Vv - x * Vv) * (x * Cc * Vv) / (kk * dd) = Cc * Vv * x * (1 - x) / (kk * dd / Vv) := by
  field_simp

/-- For 0 < x < 1, the logarithm of the ratio of passed to remaining charge, ln(x/(1 − x)), has derivative 1/(x(1 − x)) with respect to x. -/
theorem deriv_log_charge_ratio (x : ℝ) (hx : 0 < x) (hne : 1 - x ≠ 0) (hne1 : x * (1 - x) ≠ 0) :
    deriv (fun x ↦ log (x / (1 - x))) x = 1 / (x * (1 - x)) := by
  have hder : HasDerivAt (fun x ↦ log (x / (1 - x))) _ x :=
    ((hasDerivAt_id' _).fun_div ((hasDerivAt_id' _).const_sub 1) hne).log (by positivity)
  rw [hder.deriv]
  field_simp
  ring

/-- The logistic charge q(t) = Cc·Vv/(1 + exp(−(t − t0)·Vv/(kk·dd))) satisfies the circuit equation: its time derivative equals the capacitor voltage Vv − q/Cc times the spark conductance q/(kk·dd). -/
theorem logistic_charge_solves_circuit_equation (t t0 Cc Vv kk dd : ℝ) (ht : 0 < t) (ht0 : 0 < t0) (hCc : 0 < Cc) (hVv : 0 < Vv)
    (hkk : 0 < kk) (hdd : 0 < dd) :
    deriv (fun t ↦ Cc * Vv / (1 + exp ((-(t - t0)) * Vv / (kk * dd)))) t = (Vv - Vv / (1 + exp ((-(t - t0)) * Vv / (kk * dd)))) * (Cc * Vv / (1 + exp ((-(t - t0)) * Vv / (kk * dd)))) / (kk * dd) := by
  have hder : HasDerivAt (fun t ↦ Cc * Vv / (1 + exp ((-(t - t0)) * Vv / (kk * dd)))) _ t :=
    (hasDerivAt_const _ (Cc * Vv)).fun_div (((((hasDerivAt_id' _).sub_const t0).fun_neg.mul_const Vv).div_const (kk * dd)).exp.const_add 1) (by positivity)
  rw [hder.deriv]
  field_simp
  ring

/-- When the discharged fraction is x = 1/(1 + exp(−z)), the remaining fraction of the voltage, 1 − x, equals 1/(1 + exp z). -/
theorem remaining_voltage_fraction (z : ℝ) :
    1 - 1 / (1 + exp (-z)) = 1 / (1 + exp z) := by
  simp only [Real.exp_add, Real.exp_sub, Real.exp_neg]
  field_simp
  ring

/-- The factor x(1 − x), which is the current in units of Cc·Vv/tt, equals 1/4 − (x − 1/2)². -/
theorem current_factor_completed_square (x : ℝ) (hx : 0 < x) :
    x * (1 - x) = 1 / 4 - (x - 1 / 2) ^ 2 := by
  ring

/-- The product of the expressions for the peak current, Cc·Vv²/(4·kk·dd), and for the 90-to-10 percent voltage fall time, 2·ln 9·kk·dd/Vv, is (ln 9)·Cc·Vv/2. It contains neither the Toepler constant nor the gap length. -/
theorem peak_current_times_fall_time (Cc Vv kk dd : ℝ) (hCc : 0 < Cc) (hVv : 0 < Vv) (hkk : 0 < kk) (hdd : 0 < dd) :
    Cc * Vv ^ 2 / (4 * kk * dd) * (2 * log 9 * kk * dd / Vv) = log 9 * Cc * Vv / 2 := by
  field_simp
  ring

/-- With x = (1 − y)/2, the factor x(1 − x)(1 − 2x) in the time derivative of the current becomes y(1 − y²)/4. -/
theorem current_slope_factor_in_y (y : ℝ) :
    (1 - y) / 2 * (1 - (1 - y) / 2) * (1 - 2 * ((1 - y) / 2)) = y * (1 - y ^ 2) / 4 := by
  ring

/-- The capacitor voltage Vv(1 − x), divided by the sum of the spark resistance tt/(Cc·x) and the series resistance rho·tt/Cc, equals (Cc·Vv/tt)·x(1 − x)/(1 + rho·x). -/
theorem current_with_series_resistance (x Cc Vv tt rho : ℝ) (hx : 0 < x) (hCc : 0 < Cc) (hVv : 0 < Vv) (htt : 0 < tt)
    (hrho : 0 < rho) :
    Vv * (1 - x) / (tt / (Cc * x) + rho * tt / Cc) = Cc * Vv / tt * x * (1 - x) / (1 + rho * x) := by
  field_simp

/-- The reciprocal of the scaled current with series resistance, (1 + rho·x)/(x(1 − x)), splits into 1/x + (1 + rho)/(1 − x). -/
theorem partial_fractions_with_series_resistance (x rho : ℝ) (hx : 0 < x) (hrho : 0 < rho) (hne : x * (1 - x) ≠ 0) (hne1 : 1 - x ≠ 0) :
    (1 + rho * x) / (x * (1 - x)) = 1 / x + (1 + rho) / (1 - x) := by
  field_simp
  ring

/-- The scaled current with series resistance, x(1 − x)/(1 + rho·x), has derivative (1 − 2x − rho·x²)/(1 + rho·x)² with respect to the discharged fraction x. -/
theorem deriv_scaled_current_with_series_resistance (x rho : ℝ) (hx : 0 < x) (hrho : 0 < rho) :
    deriv (fun x ↦ x * (1 - x) / (1 + rho * x)) x = (1 - 2 * x - rho * x ^ 2) / (1 + rho * x) ^ 2 := by
  have hder : HasDerivAt (fun x ↦ x * (1 - x) / (1 + rho * x)) _ x :=
    ((hasDerivAt_id' _).fun_mul ((hasDerivAt_id' _).const_sub 1)).fun_div (((hasDerivAt_id' _).const_mul rho).const_add 1) (by positivity)
  rw [hder.deriv]
  ring

/-- The discharged fraction x = 1/(1 + √(1 + rho)) satisfies 1 − 2x − rho·x² = 0, the condition for a stationary current with series resistance. The equation is stated with 1 added to both sides. -/
theorem root_of_stationary_current_condition (rho : ℝ) (hrho : 0 < rho) :
    1 - 2 * (1 / (1 + √(1 + rho))) - rho * (1 / (1 + √(1 + rho))) ^ 2 + 1 = 1 := by
  grind

/-- At x = 1/(1 + √(1 + rho)), the scaled current with series resistance, x(1 − x)/(1 + rho·x), equals 1/(1 + √(1 + rho))². -/
theorem scaled_current_at_stationary_point (rho : ℝ) (hrho : 0 < rho) :
    1 / (1 + √(1 + rho)) * (1 - 1 / (1 + √(1 + rho))) / (1 + rho * (1 / (1 + √(1 + rho)))) = 1 / (1 + √(1 + rho)) ^ 2 := by
  grind

end LogisticDischargeOfACapacitorThrough
